import Mathlib

/-!
# Fourth-rank tensor splitting in an octahedral spherical top

The rotational levels of an octahedral spherical top are split by Ω = Jx⁴+Jy⁴+Jz⁴−3X²/5+X/5, where X = J(J+1). With j the negative of the body-fixed angular momentum, k is the eigenvalue of jz; uk, dk and Sk are the diagonal elements of j₋j₊, j₊j₋ and the sum of the six orderings of j₊j₊j₋j₋; pk is p(k) = 35k⁴−(30X−25)k²+3X²−6X. Repeatedly applying [j₋,·] to j₊⁴ gives j₊ⁿGn(jz); G3, G2, G1 are these polynomials at k.

With one quantum of a triply degenerate vibration (angular momentum l, quantum number 1), Rs is the quantum number R of the vector R = j+l. Within a manifold (J,R), the Wigner–Eckart theorem gives l₊→αR₊, l₊²→gR₊² and Ω(j)→fΩ(R), with f = 1−4α+6g. The constants f, g are fas, gas for J = R−1 and fbs, gbs for J = R. The theorems take X, k and Rs as positive reals.
-/

open Real

namespace FourthRankTensorSplittingInAn

/-- With u(k) = X − k(k+1) and d(k) = X − k(k−1), the contributions of the six orderings of two raising and two lowering steps add up to u(k)u(k+1) + d(k)d(k−1) + (u(k) + d(k))² = 6(X − k²)² − 4X + 10k². -/
theorem sum_of_six_ladder_orderings (X k Sk dk uk : ℝ) (hX : 0 < X) (hk : 0 < k)
    (eSk : Sk = 6 * (X - k ^ 2) ^ 2 - 4 * X + 10 * k ^ 2) (edk : dk = X - k * (k - 1))
    (euk : uk = X - k * (k + 1)) :
    uk * (X - (k + 1) * (k + 2)) + dk * (X - (k - 1) * (k - 2)) + (uk + dk) ^ 2 = Sk := by
  subst euk edk eSk
  ring

/-- The expression k⁴ + Sk/8 − 3X²/5 + X/5 for the diagonal element of Ω equals p(k)/20. -/
theorem omega_diagonal_element_eq_p_div_twenty (X k Sk pk : ℝ) (hX : 0 < X) (hk : 0 < k)
    (eSk : Sk = 6 * (X - k ^ 2) ^ 2 - 4 * X + 10 * k ^ 2)
    (epk : pk = 35 * k ^ 4 - (30 * X - 25) * k ^ 2 + 3 * X ^ 2 - 6 * X) :
    k ^ 4 + Sk / 8 - 3 * X ^ 2 / 5 + X / 5 = pk / 20 := by
  subst epk eSk
  ring

/-- The fourth step of the lowering recursion gives u(k)G1(k) − d(k)G1(k−1) = 48p(k). -/
theorem fourth_lowering_step_gives_forty_eight_p (X k G1 dk pk uk : ℝ) (hX : 0 < X) (hk : 0 < k)
    (eG1 : G1 = 24 * (2 * k + 1) * (3 * X - 7 * k ^ 2 - 7 * k - 6))
    (edk : dk = X - k * (k - 1))
    (epk : pk = 35 * k ^ 4 - (30 * X - 25) * k ^ 2 + 3 * X ^ 2 - 6 * X)
    (euk : uk = X - k * (k + 1)) :
    uk * G1 - dk * (24 * (2 * (k - 1) + 1) * (3 * X - 7 * (k - 1) ^ 2 - 7 * (k - 1) - 6)) = 48 * pk := by
  subst euk epk edk eG1
  ring

end FourthRankTensorSplittingInAn
